import Mathlib

/-!
# Fully depleted semiconductor film with interface traps

A fully depleted p-type film with uniform acceptor density N_A lies between a front gate oxide and a buried oxide. The potential depends only on the depth x, measured from the front surface. The film has thickness t and surface potentials pf (front) and pb (back); g = q·N_A/ε, with elementary charge q and film permittivity ε. The electric field is minus the derivative of the potential with respect to x.

Per unit area, co, cs and cb are the capacitances of the front oxide, the film and the buried oxide. The trap capacitances tf (front) and tb (back) are q² times the trap density per unit energy and area, taken as uniform around the Fermi level. The traps keep their equilibrium occupation. The body factor is the derivative of the front-gate voltage with respect to pf at fixed back-gate voltage.
-/

open Real

namespace FullyDepletedSemiconductorFilmWithInterface

/-- For the potential in the depleted film, the electric field at the front surface is the potential drop from front to back divided by the thickness, plus the doping term g·t/2. -/
theorem electric_field_at_front_surface (t g pf pb : ℝ) (ht : 0 < t) (hg : 0 < g) (hpf : 0 < pf) (hpb : 0 < pb) :
    -deriv (fun x ↦ pf + (pb - pf) * x / t - g * x * (t - x) / 2) 0 = (pf - pb) / t + g * t / 2 := by
  have hder : HasDerivAt (fun x ↦ pf + (pb - pf) * x / t - g * x * (t - x) / 2) _ 0 :=
    ((((hasDerivAt_id' _).const_mul (pb - pf)).div_const t).const_add pf).fun_sub ((((hasDerivAt_id' _).const_mul g).fun_mul ((hasDerivAt_id' _).const_sub t)).div_const 2)
  rw [hder.deriv]
  ring

/-- For the same potential, the electric field at the back surface is the potential drop from front to back divided by the thickness, minus the doping term g·t/2. -/
theorem electric_field_at_back_surface (t g pf pb : ℝ) (ht : 0 < t) (hg : 0 < g) (hpf : 0 < pf) (hpb : 0 < pb) :
    -deriv (fun x ↦ pf + (pb - pf) * x / t - g * x * (t - x) / 2) t = (pf - pb) / t - g * t / 2 := by
  have hder : HasDerivAt (fun x ↦ pf + (pb - pf) * x / t - g * x * (t - x) / 2) _ t :=
    ((((hasDerivAt_id' _).const_mul (pb - pf)).div_const t).const_add pf).fun_sub ((((hasDerivAt_id' _).const_mul g).fun_mul ((hasDerivAt_id' _).const_sub t)).div_const 2)
  rw [hder.deriv]
  ring

/-- The derivative of the body factor with respect to the back trap capacitance is the square of cs/(cs + cb + tb), divided by the front oxide capacitance. -/
theorem deriv_body_factor_back_trap_capacitance (co cs cb tf tb : ℝ) (hco : 0 < co) (hcs : 0 < cs) (hcb : 0 < cb) (htf : 0 < tf)
    (htb : 0 < tb) :
    deriv (fun tb ↦ 1 + tf / co + cs * (cb + tb) / (co * (cs + cb + tb))) tb = (cs / (cs + cb + tb)) ^ 2 / co := by
  have hder : HasDerivAt (fun tb ↦ 1 + tf / co + cs * (cb + tb) / (co * (cs + cb + tb))) _ tb :=
    ((((hasDerivAt_id' _).const_add cb).const_mul cs).fun_div (((hasDerivAt_id' _).const_add (cs + cb)).const_mul co) (by positivity)).const_add (1 + tf / co)
  rw [hder.deriv]
  field_simp
  ring

/-- The series capacitance of the film and the back side is larger with back traps than without them by tb times cs/(cs + cb + tb) times cs/(cs + cb). -/
theorem series_capacitance_increase_from_back_traps (cs cb tb : ℝ) (hcs : 0 < cs) (hcb : 0 < cb) (htb : 0 < tb) :
    cs * (cb + tb) / (cs + cb + tb) - cs * cb / (cs + cb) = tb * cs / (cs + cb + tb) * cs / (cs + cb) := by
  field_simp
  ring

end FullyDepletedSemiconductorFilmWithInterface
